import Mathlib

/-!
# A two-configuration molecule among fixed point charges: energy slope and axial field

A model molecule, with sites A at the origin and B on the positive z axis, sits among fixed solvent point charges scaled by a factor s. It has two orthonormal configurations: a neutral one at energy zero, and an ionic one (−e on A, +e on B) at energy dd in isolation. The Hamiltonian matrix element between them is −tt. The charges shift the ionic configuration by s·uu, where uu = e(φ_B − φ_A) and φ is their unscaled potential.

One solvent charge is located by going a distance ll from A along a line at angle θ to the negative z axis, then a distance pp perpendicular to the plane containing line and axis. With cs = cos θ, its distance from the axial point z = zz is √(ll² + pp² + 2·zz·ll·cs + zz²).
-/

open Real

namespace ATwoConfigurationMoleculeAmongFixed

/-- For positive tt, dd and uu, the lower energy level (dd + s·uu − G)/2, with gap G = √((dd + s·uu)² + 4·tt²), has derivative uu·(1 − (dd + s·uu)/G)/2 with respect to the charge scale s. -/
theorem ground_energy_derivative_in_charge_scale (s tt dd uu : ℝ) (htt : 0 < tt) (hdd : 0 < dd) (huu : 0 < uu)
    (hne : √((dd + s * uu) ^ 2 + 4 * tt ^ 2) ≠ 0) :
    deriv (fun s ↦ (dd + s * uu - √((dd + s * uu) ^ 2 + 4 * tt ^ 2)) / 2) s = uu * (1 - (dd + s * uu) / √((dd + s * uu) ^ 2 + 4 * tt ^ 2)) / 2 := by
  have hder : HasDerivAt (fun s ↦ (dd + s * uu - √((dd + s * uu) ^ 2 + 4 * tt ^ 2)) / 2) _ s :=
    ((((hasDerivAt_id' _).mul_const uu).const_add dd).fun_sub ((((((hasDerivAt_id' _).mul_const uu).const_add dd).fun_pow 2).add_const (4 * tt ^ 2)).sqrt (by positivity))).div_const 2
  rw [hder.deriv]
  ring

/-- For positive ll, pp, zz and cs, minus the derivative of the inverse distance 1/r with respect to zz is (zz + ll·cs)/r³, where r = √(ll² + pp² + 2·zz·ll·cs + zz²). This is the z component of the field of a point charge q on the axis, divided by q/(4πε₀). -/
theorem axial_field_of_point_charge (ll pp zz cs : ℝ) (hll : 0 < ll) (hpp : 0 < pp) (hzz : 0 < zz) (hcs : 0 < cs) :
    -deriv (fun zz ↦ 1 / √(ll ^ 2 + pp ^ 2 + 2 * zz * ll * cs + zz ^ 2)) zz = (zz + ll * cs) / (√(ll ^ 2 + pp ^ 2 + 2 * zz * ll * cs + zz ^ 2)) ^ 3 := by
  have hder : HasDerivAt (fun zz ↦ 1 / √(ll ^ 2 + pp ^ 2 + 2 * zz * ll * cs + zz ^ 2)) _ zz :=
    (hasDerivAt_const _ 1).fun_div (((((((hasDerivAt_id' _).const_mul 2).mul_const ll).mul_const cs).const_add (ll ^ 2 + pp ^ 2)).fun_add ((hasDerivAt_id' _).fun_pow 2)).sqrt (by positivity)) (by positivity)
  rw [hder.deriv]
  ring

end ATwoConfigurationMoleculeAmongFixed
